import Mathlib

/-!
# High-frequency capacitance and doping of an MOS capacitor

A metal gate and an oxide lie on uniformly doped n-type silicon with fully ionised donors. In the depletion approximation, the silicon has the constant charge density b (elementary charge times donor density) from the oxide interface to the depth w, the depletion width, and is neutral beyond. Holes form a sheet at the interface with charge P per unit area, which the fast ac signal leaves unchanged. The oxide and its interface hold no other charge. The oxide capacitance per unit area is g, and s is the absolute permittivity of silicon. Per unit area, the gate charge has the magnitude b·w + P. The gate bias, measured from flat band, has the magnitude (b·w + P)/g + b·w²/(2·s).

The symbol v is the donor density divided by the intrinsic carrier density. When strong inversion is taken to start at a surface hole density equal to the donor density, v / log v is inversely proportional to the square of the maximum depletion width at fixed temperature.
-/

open Real

namespace HighFrequencyCapacitanceAndDopingOf

/-- At fixed hole sheet charge, the derivative of the gate charge with respect to the depletion width, divided by that of the gate bias, is the capacitance per unit area of the oxide and the depletion layer in series. -/
theorem high_frequency_capacitance_eq_oxide_depletion_series (w b g s P : ℝ) (hw : 0 < w) (hb : 0 < b) (hg : 0 < g) (hs : 0 < s) (hP : 0 < P)
    (hne : deriv (fun w ↦ (b * w + P) / g + b * w ^ 2 / (2 * s)) w ≠ 0) :
    deriv (fun w ↦ b * w + P) w / deriv (fun w ↦ (b * w + P) / g + b * w ^ 2 / (2 * s)) w = 1 / (1 / g + w / s) := by
  have hder1 : HasDerivAt (fun w ↦ b * w + P) _ w :=
    ((hasDerivAt_id' _).const_mul b).add_const P
  have hder2 : HasDerivAt (fun w ↦ (b * w + P) / g + b * w ^ 2 / (2 * s)) _ w :=
    ((((hasDerivAt_id' _).const_mul b).add_const P).div_const g).fun_add ((((hasDerivAt_id' _).fun_pow 2).const_mul b).div_const (2 * s))
  rw [hder1.deriv, hder2.deriv]
  field_simp
  ring

/-- For a doping ratio v other than 1, the derivative of v / log v with respect to v is (log v − 1) / (log v)². -/
theorem deriv_doping_ratio_div_log (v : ℝ) (hv : 0 < v) (hne : log v ≠ 0) (hne1 : (log v) ^ 2 ≠ 0) :
    deriv (fun v ↦ v / log v) v = (log v - 1) / (log v) ^ 2 := by
  have hder : HasDerivAt (fun v ↦ v / log v) _ v :=
    (hasDerivAt_id' _).fun_div ((hasDerivAt_id' _).log (by positivity)) hne
  rw [hder.deriv]
  field_simp

end HighFrequencyCapacitanceAndDopingOf
